import Mathlib

/-!
# Flat-band displacement and straight-line fit for an oxide with bulk charge

A gate, a single oxide and a semiconductor form a one-dimensional stack at flat band, with zero field in the semiconductor. The position x runs from the gate interface at x = 0 to the semiconductor interface at x = t, where t is the oxide thickness. The oxide holds a uniform charge density rho (with its sign), and a sheet charge Qi per area lies at x = t. The electric displacement along +x in the oxide is −Qi − rho·(t − x).

With uniform permittivity and the same charges for all thicknesses, the flat-band voltage is a parabola in the oxide thickness. A straight line is fitted to it by least squares, with uniform weight over thicknesses from a to b. The thicknesses at which line and parabola cross are t1 (the smaller) and t2 (the larger) for a < b.
-/

open Real

namespace FlatBandDisplacementAndStraightLine

/-- The derivative of the electric displacement −Qi − rho·(t − x) with respect to the position x equals the bulk charge density rho. -/
theorem deriv_displacement_eq_charge_density (x t rho Qi : ℝ) (hx : 0 < x) (ht : 0 < t) :
    deriv (fun x ↦ (-Qi) - rho * (t - x)) x = rho := by
  have hder : HasDerivAt (fun x ↦ (-Qi) - rho * (t - x)) _ x :=
    (((hasDerivAt_id' _).const_sub t).const_mul rho).const_sub (-Qi)
  rw [hder.deriv]
  ring

/-- The crossing thicknesses t1 = (a + b)/2 − (b − a)/(2√3) and t2 = (a + b)/2 + (b − a)/(2√3) have the product (a² + 4ab + b²)/6. -/
theorem crossing_thicknesses_product (a b t1 t2 : ℝ) (ha : 0 < a) (hb : 0 < b) (et1 : t1 = (a + b) / 2 - (b - a) / (2 * √3))
    (et2 : t2 = (a + b) / 2 + (b - a) / (2 * √3)) :
    t1 * t2 = (a ^ 2 + 4 * a * b + b ^ 2) / 6 := by
  subst et2 et1
  grind

end FlatBandDisplacementAndStraightLine
